# Opposite first-order shifts have equal degeneracy when a unitary symmetry of the unperturbed Hamiltonian reverses the perturbation

## Diagonalising the perturbation in a degenerate level

To find how a perturbation \(V\) splits a degenerate level of \(H_0\) to first order, one takes an orthonormal basis \(\varphi_1,\dots,\varphi_d\) of the level, builds the \(d\times d\) matrix \(M_{ij}=\langle\varphi_i|V|\varphi_j\rangle\), and diagonalises it. If some unitary \(U\) commutes with \(H_0\) and turns \(V\) into \(-V\), the eigenvalues must come out in pairs \(\pm e\) with equal multiplicities. In code this is a short test: sort the eigenvalues in ascending order, \(m_1\le\dots\le m_d\), and check that \(m_k+m_{d+1-k}\) is zero to rounding error.

A typical case is an atom in a uniform electric field. In a finite orthonormal basis of functions with definite parity, inversion is a diagonal matrix with entries \(\pm1\). It commutes with the field-free Hamiltonian and reverses the dipole term. For the \(n=2\) level of non-relativistic hydrogen without spin, the field couples \(2s\) to the \(2p\) function along its direction, which gives one pair of opposite shifts, and the other two \(2p\) functions are unshifted to first order.

Two mistakes can show up in the test. If the dipole operator is measured from a point other than the inversion centre, a constant can be added to \(V\), and all shifts move together. If a degenerate partner is missing from the basis of the level, \(U\) may no longer map the chosen states among themselves, and the pairing can fail. It does not always fail: if the \(2p\) function along the field is left out of the hydrogen level, all remaining shifts are zero and the test passes.

## The level, the symmetry and the shifts

Let \(H_0\), \(V\) and \(U\) be complex square matrices of the same finite size, with

\[
U^\dagger U=UU^\dagger=1,\qquad UH_0=H_0U,\qquad UVU^\dagger=-V .
\]

The last two conditions say that reversing the sign of the perturbation gives a unitarily equivalent system: \(U(H_0+\lambda V)U^\dagger=H_0-\lambda V\) for every coupling \(\lambda\).

Let \(P\) be the orthogonal projector onto the solutions of \(H_0x=E_0x\). The matrix \(M\) above represents \(PVP\) on the range of \(P\). For a number \(e\), define

\[
S_e=\{x : Px=x,\ PVPx=ex\}.
\]

The result is \(\dim S_e=\dim S_{-e}\) for every \(e\). The condition \(Px=x\) matters at \(e=0\), because \(PVP\) also annihilates every vector orthogonal to the level.

## Derivation

**The symmetry commutes with the projector.** First, \(U^\dagger\) commutes with \(H_0\) too:

\[
U^\dagger H_0=U^\dagger H_0UU^\dagger=U^\dagger UH_0U^\dagger=H_0U^\dagger .
\]

Now let \(A\) be any matrix that commutes with \(H_0\). For every \(x\), the vector \(Px\) lies in the level, so

\[
H_0APx=AH_0Px=E_0APx .
\]

Thus \(APx\) lies in the level as well, and \(PAP=AP\). With \(A=U\) this reads \(PUP=UP\). With \(A=U^\dagger\) it reads \(PU^\dagger P=U^\dagger P\), whose adjoint is \(PUP=PU\). Therefore \(UP=PU\).

**The symmetry anticommutes with the first-order operator.** From \(UVU^\dagger=-V\), multiplication by \(U\) on the right gives \(UV=-VU\). Then

\[
U\,PVP=P\,UV\,P=-PV\,UP=-PVP\,U .
\]

**Shifts are exchanged.** If \(x\in S_e\), then \(PUx=UPx=Ux\) and

\[
PVP\,Ux=-U\,PVPx=-e\,Ux ,
\]

so \(Ux\in S_{-e}\). Since \(U^\dagger U=1\), the map \(x\mapsto Ux\) is injective, and \(\dim S_e\le\dim S_{-e}\). The same inequality for \(-e\) is \(\dim S_{-e}\le\dim S_e\), and the dimensions are equal.

**The trace vanishes.** The anticommutation gives \(U\,PVP\,U^\dagger=-PVP\). By cyclicity the left side has the trace of \(PVP\), so \(\operatorname{tr}PVP=-\operatorname{tr}PVP=0\). The mean first-order shift of a nonempty level is therefore zero.

**Odd degeneracy leaves a state unshifted to first order.** Let \(u\) and \(w\) be the restrictions of \(U\) and \(PVP\) to the level, of dimension \(d\). From \(uw=-wu\),

\[
\det u\,\det w=(-1)^d\det w\,\det u .
\]

For odd \(d\) this forces \(\det u\,\det w=0\). As \(u\) is injective, \(\det u\ne0\), so \(\det w=0\) and some nonzero \(x\) in the level satisfies \(PVPx=0\). For \(d=1\) this is the familiar vanishing of the first-order energy.

## A three-state model

Take \(H_0=\operatorname{diag}(0,0,1)\), let \(V\) couple states 1 and 2 and states 2 and 3 with strength 1, and let \(U=\operatorname{diag}(1,-1,1)\). The level at energy 0 is spanned by the first two states. The normalised vector \((1,1,0)/\sqrt2\) has shift \(1\), and \(U\) sends it to \((1,-1,0)/\sqrt2\), with shift \(-1\).

The symmetry of the splitting belongs to first order. Here the coupling to the third state lowers both energies by \(\lambda^2/2\) at second order, giving \(\pm\lambda-\lambda^2/2\).

## The Lean file

```lean
import Mathlib

open Matrix Module

namespace SymmetricFirstOrderSplitting

variable {n : Type*} [Fintype n] [DecidableEq n]

/-- `P` is the orthogonal projector onto the level of `H₀` with energy `E₀`. -/
structure IsLevelProjector (H₀ P : Matrix n n ℂ) (E₀ : ℂ) : Prop where
  herm : Pᴴ = P
  idem : P * P = P
  range : ∀ x : n → ℂ, P *ᵥ x = x ↔ H₀ *ᵥ x = E₀ • x

/-- `U` is a unitary symmetry of `H₀` that reverses the sign of the perturbation `V`. -/
structure ReversesPerturbation (H₀ V U : Matrix n n ℂ) : Prop where
  unitary : U ∈ Matrix.unitaryGroup n ℂ
  comm : U * H₀ = H₀ * U
  flip : U * V * Uᴴ = -V

/-- The vectors fixed by `P` that are eigenvectors of `P V P` with eigenvalue `e`, together with
zero. -/
def shiftSpace (P V : Matrix n n ℂ) (e : ℂ) : Submodule ℂ (n → ℂ) where
  carrier := {x | P *ᵥ x = x ∧ (P * V * P) *ᵥ x = e • x}
  add_mem' := by
    rintro x y ⟨a, b⟩ ⟨c, d⟩
    exact ⟨by rw [Matrix.mulVec_add, a, c], by rw [Matrix.mulVec_add, b, d, smul_add]⟩
  zero_mem' := ⟨by simp, by simp⟩
  smul_mem' := by
    rintro c x ⟨a, b⟩
    exact ⟨by rw [Matrix.mulVec_smul, a], by rw [Matrix.mulVec_smul, b, smul_comm]⟩

variable {H₀ V U P : Matrix n n ℂ} {E₀ : ℂ}

/-- A matrix that commutes with `H₀` maps the level into itself. -/
theorem level_invariant (hP : IsLevelProjector H₀ P E₀) {A : Matrix n n ℂ}
    (hA : A * H₀ = H₀ * A) : P * (A * P) = A * P := by
  have key : ∀ x : n → ℂ, (P * (A * P)) *ᵥ x = (A * P) *ᵥ x := by
    intro x
    have h : H₀ *ᵥ (P *ᵥ x) = E₀ • (P *ᵥ x) :=
      (hP.range _).1 (by rw [Matrix.mulVec_mulVec, hP.idem])
    have hx : P *ᵥ ((A * P) *ᵥ x) = (A * P) *ᵥ x := by
      apply (hP.range _).2
      calc H₀ *ᵥ ((A * P) *ᵥ x) = A *ᵥ (H₀ *ᵥ (P *ᵥ x)) := by
            simp only [Matrix.mulVec_mulVec, ← Matrix.mul_assoc, hA]
        _ = E₀ • ((A * P) *ᵥ x) := by
            rw [h, Matrix.mulVec_smul, Matrix.mulVec_mulVec]
    simpa only [Matrix.mulVec_mulVec] using hx
  exact Matrix.toLin'.injective
    (LinearMap.ext fun x => by simpa only [Matrix.toLin'_apply] using key x)

/-- A unitary symmetry of `H₀` commutes with the projector onto each level. -/
theorem symmetry_comm_projector (hP : IsLevelProjector H₀ P E₀)
    (hU : U ∈ Matrix.unitaryGroup n ℂ) (hc : U * H₀ = H₀ * U) : U * P = P * U := by
  have h1 : U * Uᴴ = 1 := Matrix.mem_unitaryGroup_iff.1 hU
  have h2 : Uᴴ * U = 1 := Matrix.mem_unitaryGroup_iff'.1 hU
  -- the inverse symmetry commutes with `H₀` as well
  have hc' : Uᴴ * H₀ = H₀ * Uᴴ := by
    calc Uᴴ * H₀ = Uᴴ * (H₀ * (U * Uᴴ)) := by rw [h1, mul_one]
      _ = Uᴴ * (H₀ * U) * Uᴴ := by simp only [mul_assoc]
      _ = Uᴴ * (U * H₀) * Uᴴ := by rw [hc]
      _ = (Uᴴ * U) * H₀ * Uᴴ := by simp only [mul_assoc]
      _ = H₀ * Uᴴ := by rw [h2, one_mul]
  have h3 := congrArg Matrix.conjTranspose (level_invariant hP hc')
  simp only [Matrix.conjTranspose_mul, Matrix.conjTranspose_conjTranspose, hP.herm] at h3
  rw [← level_invariant hP hc, ← mul_assoc, h3]

/-- The sign-reversing symmetry anticommutes with the first-order operator `P V P`. -/
theorem anticomm_firstOrder (hP : IsLevelProjector H₀ P E₀)
    (hU : ReversesPerturbation H₀ V U) : U * (P * V * P) = -(P * V * P * U) := by
  have h2 : Uᴴ * U = 1 := Matrix.mem_unitaryGroup_iff'.1 hU.unitary
  have hUP := symmetry_comm_projector hP hU.unitary hU.comm
  have hUV : U * V = -(V * U) := by
    calc U * V = U * V * (Uᴴ * U) := by rw [h2, mul_one]
      _ = (U * V * Uᴴ) * U := by simp only [mul_assoc]
      _ = -(V * U) := by rw [hU.flip, neg_mul]
  calc U * (P * V * P) = (U * P) * V * P := by simp only [mul_assoc]
    _ = P * (U * V) * P := by rw [hUP]; simp only [mul_assoc]
    _ = -(P * V * (U * P)) := by rw [hUV]; noncomm_ring
    _ = -(P * V * P * U) := by rw [hUP]; simp only [mul_assoc]

/-- A unitary matrix sends distinct vectors to distinct vectors. -/
theorem unitary_injective (hU : U ∈ Matrix.unitaryGroup n ℂ) {x y : n → ℂ}
    (h : U *ᵥ x = U *ᵥ y) : x = y := by
  have h2 : Uᴴ * U = 1 := Matrix.mem_unitaryGroup_iff'.1 hU
  have h3 := congrArg (fun z => Uᴴ *ᵥ z) h
  simpa only [Matrix.mulVec_mulVec, h2, Matrix.one_mulVec] using h3

/-- The symmetry turns a level state with first-order shift `e` into one with shift `-e`. -/
theorem symmetry_maps_shift (hP : IsLevelProjector H₀ P E₀)
    (hU : ReversesPerturbation H₀ V U) {e : ℂ} {x : n → ℂ} (hx : x ∈ shiftSpace P V e) :
    U *ᵥ x ∈ shiftSpace P V (-e) := by
  obtain ⟨a, b⟩ := hx
  refine ⟨?_, ?_⟩
  · rw [Matrix.mulVec_mulVec, ← symmetry_comm_projector hP hU.unitary hU.comm,
      ← Matrix.mulVec_mulVec, a]
  · have h : P * V * P * U = -(U * (P * V * P)) := by
      rw [anticomm_firstOrder hP hU, neg_neg]
    rw [Matrix.mulVec_mulVec, h, Matrix.neg_mulVec, ← Matrix.mulVec_mulVec, b,
      Matrix.mulVec_smul, neg_smul]

/-- Symmetric splitting: within the level, the first-order shifts `e` and `-e` have
equal degeneracy. -/
theorem symmetric_splitting (hP : IsLevelProjector H₀ P E₀)
    (hU : ReversesPerturbation H₀ V U) (e : ℂ) :
    finrank ℂ (shiftSpace P V e) = finrank ℂ (shiftSpace P V (-e)) := by
  -- the symmetry embeds each shift space into the opposite one
  have le : ∀ c : ℂ, finrank ℂ (shiftSpace P V c) ≤ finrank ℂ (shiftSpace P V (-c)) := by
    intro c
    let f : shiftSpace P V c →ₗ[ℂ] shiftSpace P V (-c) :=
      U.mulVecLin.restrict (fun _ hx => symmetry_maps_shift hP hU hx)
    have hf : Function.Injective f := fun x y h =>
      Subtype.ext (unitary_injective hU.unitary (congrArg Subtype.val h))
    exact LinearMap.finrank_le_finrank_of_injective hf
  have h := le (-e)
  rw [neg_neg] at h
  exact le_antisymm (le e) h

/-- The trace of the first-order operator `P V P` vanishes. -/
theorem trace_firstOrder_eq_zero (hP : IsLevelProjector H₀ P E₀)
    (hU : ReversesPerturbation H₀ V U) : (P * V * P).trace = 0 := by
  have h1 : U * Uᴴ = 1 := Matrix.mem_unitaryGroup_iff.1 hU.unitary
  have h2 : Uᴴ * U = 1 := Matrix.mem_unitaryGroup_iff'.1 hU.unitary
  have h : U * (P * V * P) * Uᴴ = -(P * V * P) := by
    rw [anticomm_firstOrder hP hU, neg_mul, mul_assoc (P * V * P) U Uᴴ, h1, mul_one]
  have ht := congrArg Matrix.trace h
  rw [Matrix.trace_mul_cycle, h2, one_mul, Matrix.trace_neg] at ht
  linear_combination ht / 2

/-- If the level has odd degeneracy, it contains a nonzero state annihilated by `P V P`. -/
theorem exists_unshifted_of_odd (hP : IsLevelProjector H₀ P E₀)
    (hU : ReversesPerturbation H₀ V U)
    (hodd : Odd (finrank ℂ (End.eigenspace H₀.mulVecLin E₀))) :
    ∃ x : n → ℂ, x ≠ 0 ∧ H₀ *ᵥ x = E₀ • x ∧ (P * V * P) *ᵥ x = 0 := by
  have hmem : ∀ x, x ∈ End.eigenspace H₀.mulVecLin E₀ ↔ P *ᵥ x = x :=
    fun x => End.mem_eigenspace_iff.trans (hP.range x).symm
  -- restrict the first-order operator and the symmetry to the level
  let w : End.eigenspace H₀.mulVecLin E₀ →ₗ[ℂ] End.eigenspace H₀.mulVecLin E₀ :=
    (P * V * P).mulVecLin.restrict (fun x _ => (hmem _).2 (by
      rw [Matrix.mulVecLin_apply, Matrix.mulVec_mulVec, ← mul_assoc, ← mul_assoc, hP.idem]))
  let u : End.eigenspace H₀.mulVecLin E₀ →ₗ[ℂ] End.eigenspace H₀.mulVecLin E₀ :=
    U.mulVecLin.restrict (fun x hx => (hmem _).2 (by
      rw [Matrix.mulVecLin_apply, Matrix.mulVec_mulVec,
        ← symmetry_comm_projector hP hU.unitary hU.comm, ← Matrix.mulVec_mulVec,
        (hmem x).1 hx]))
  have huw : u ∘ₗ w = (-1 : ℂ) • (w ∘ₗ u) := by
    refine LinearMap.ext fun x => Subtype.ext ?_
    change U *ᵥ ((P * V * P) *ᵥ x.1) = (-1 : ℂ) • ((P * V * P) *ᵥ (U *ᵥ x.1))
    rw [Matrix.mulVec_mulVec, anticomm_firstOrder hP hU, Matrix.neg_mulVec,
      Matrix.mulVec_mulVec, neg_one_smul]
  have hu : LinearMap.det u ≠ 0 := by
    intro h0
    have hlt := LinearMap.bot_lt_ker_of_det_eq_zero h0
    have hinj : Function.Injective u := fun x y h =>
      Subtype.ext (unitary_injective hU.unitary (congrArg Subtype.val h))
    rw [LinearMap.ker_eq_bot.2 hinj] at hlt
    exact lt_irrefl _ hlt
  -- in odd dimension the sign reversal forces a vanishing determinant
  have hdet := congrArg LinearMap.det huw
  rw [LinearMap.det_comp, LinearMap.det_smul, LinearMap.det_comp, hodd.neg_one_pow] at hdet
  have hprod : LinearMap.det u * LinearMap.det w = 0 := by linear_combination hdet / 2
  have hw : LinearMap.det w = 0 := (mul_eq_zero.1 hprod).resolve_left hu
  obtain ⟨x, hx, hx0⟩ := Submodule.exists_mem_ne_zero_of_ne_bot
    (LinearMap.bot_lt_ker_of_det_eq_zero hw).ne'
  exact ⟨x.1, fun h => hx0 (Subtype.ext h), End.mem_eigenspace_iff.1 x.2,
    congrArg Subtype.val (LinearMap.mem_ker.1 hx)⟩

/-- A three-state Hermitian model with a doubly degenerate level at energy `0` meets the
hypotheses, and the level state `(1, 1, 0)` has first-order shift `1`. -/
theorem symmetric_splitting_witness :
    let H : Matrix (Fin 3) (Fin 3) ℂ := !![0, 0, 0; 0, 0, 0; 0, 0, 1]
    let W : Matrix (Fin 3) (Fin 3) ℂ := !![0, 1, 0; 1, 0, 1; 0, 1, 0]
    let S : Matrix (Fin 3) (Fin 3) ℂ := !![1, 0, 0; 0, -1, 0; 0, 0, 1]
    let Q : Matrix (Fin 3) (Fin 3) ℂ := !![1, 0, 0; 0, 1, 0; 0, 0, 0]
    Hᴴ = H ∧ Wᴴ = W ∧ IsLevelProjector H Q 0 ∧ ReversesPerturbation H W S ∧
      ![1, 1, 0] ∈ shiftSpace Q W 1 := by
  intro H W S Q
  refine ⟨?_, ?_, ⟨?_, ?_, ?_⟩, ⟨?_, ?_, ?_⟩, ⟨?_, ?_⟩⟩
  · ext i j; fin_cases i <;> fin_cases j <;> simp [H]
  · ext i j; fin_cases i <;> fin_cases j <;> simp [W]
  · ext i j; fin_cases i <;> fin_cases j <;> simp [Q]
  · ext i j; fin_cases i <;> fin_cases j <;> simp [Q, Matrix.mul_apply, Fin.sum_univ_succ]
  · intro x
    have hQ : Q *ᵥ x = ![x 0, x 1, 0] := by
      ext i; fin_cases i <;> simp [Q, Matrix.mulVec, dotProduct, Fin.sum_univ_succ]
    have hH : H *ᵥ x = ![0, 0, x 2] := by
      ext i; fin_cases i <;> simp [H, Matrix.mulVec, dotProduct, Fin.sum_univ_succ]
    rw [hQ, hH]
    constructor
    · intro h
      have h2 : (0 : ℂ) = x 2 := congrFun h 2
      rw [← h2]
      ext i; fin_cases i <;> simp
    · intro h
      have h2 : x 2 = 0 := by simpa using congrFun h 2
      ext i; fin_cases i <;> simp [h2]
  · rw [Matrix.mem_unitaryGroup_iff, Matrix.star_eq_conjTranspose]
    ext i j; fin_cases i <;> fin_cases j <;> simp [S, Matrix.mul_apply, Fin.sum_univ_succ]
  · ext i j; fin_cases i <;> fin_cases j <;> simp [S, H, Matrix.mul_apply, Fin.sum_univ_succ]
  · ext i j; fin_cases i <;> fin_cases j <;> simp [S, W, Matrix.mul_apply, Fin.sum_univ_succ]
  · ext i; fin_cases i <;> simp [Q, Matrix.mulVec, dotProduct, Fin.sum_univ_succ]
  · ext i
    fin_cases i <;>
      simp [Q, W, Matrix.mul_apply, Matrix.mulVec, dotProduct, Fin.sum_univ_succ]

end SymmetricFirstOrderSplitting
```

```lean
#print axioms SymmetricFirstOrderSplitting.symmetric_splitting
-- 'SymmetricFirstOrderSplitting.symmetric_splitting' depends on axioms: [propext, Classical.choice, Quot.sound]
#print axioms SymmetricFirstOrderSplitting.trace_firstOrder_eq_zero
-- 'SymmetricFirstOrderSplitting.trace_firstOrder_eq_zero' depends on axioms: [propext, Classical.choice, Quot.sound]
#print axioms SymmetricFirstOrderSplitting.exists_unshifted_of_odd
-- 'SymmetricFirstOrderSplitting.exists_unshifted_of_odd' depends on axioms: [propext, Classical.choice, Quot.sound]
```

## Reading the statement

States are functions `n → ℂ` on a finite index type, `*ᵥ` applies a matrix to a vector, and `ᴴ` is the conjugate transpose, so the basis is orthonormal.

- `IsLevelProjector H₀ P E₀` says that `P` is Hermitian and idempotent, and that its fixed vectors are exactly the solutions of \(H_0x=E_0x\). Together these make it the orthogonal projector onto the level. If \(E_0\) is not an eigenvalue, \(P=0\) and both shift spaces have dimension zero.
- `ReversesPerturbation H₀ V U` collects the three conditions on \(U\). They are assumptions about the physical system, to be verified for each application.
- `shiftSpace P V e` is \(S_e\), and `finrank ℂ` is its complex dimension.

The theorem `symmetric_splitting` equates the two dimensions for every complex `e`. It does not require \(H_0\) or \(V\) to be Hermitian; the physical case, with Hermitian matrices and real \(e\), is included. Without Hermiticity the equality remains true, but the eigenvalues of \(PVP\) need not be first-order energy shifts.

The file works with the operator \(PVP\) itself. That its eigenvalues on the level are the first-order coefficients of the energies of \(H_0+\lambda V\) is the usual result of degenerate perturbation theory, which is taken as the interpretation here. Unbounded operators and continuous spectra are not covered.

## How the proof follows the derivation

`level_invariant` is the identity \(PAP=AP\). It shows that both sides act equally on every vector, using `hP.range` in both directions, and then concludes with `Matrix.toLin'.injective` that the matrices agree. `symmetry_comm_projector` derives the commutation of \(U^\dagger\) with \(H_0\) in the `calc` block `hc'`, applies `level_invariant` to it, and takes the adjoint through `congrArg Matrix.conjTranspose`. The final rewriting joins the two expressions for \(PUP\).

In `anticomm_firstOrder`, the step `hUV` is \(UV=-VU\), and the last `calc` block moves \(U\) through \(P\), \(V\) and \(P\) in turn.

`unitary_injective` multiplies \(Ux=Uy\) by \(U^\dagger\). `symmetry_maps_shift` checks the two conditions for \(Ux\in S_{-e}\), one by each commutation rule.

In `symmetric_splitting`, the map `f` is \(U\) restricted to a shift space, with values in the opposite one. Its injectivity gives the inequality `le` for every shift `c`. Using it at `e` and at `-e`, with `neg_neg` to simplify \(-(-e)\), supplies the two inequalities that `le_antisymm` combines.

`trace_firstOrder_eq_zero` uses `Matrix.trace_mul_cycle` for the cyclic step. `exists_unshifted_of_odd` defines `w` and `u` on the eigenspace of \(H_0\), proves their anticommutation as `huw`, and takes determinants. The sign \((-1)^d\) comes from `LinearMap.det_smul`, and `hodd.neg_one_pow` evaluates it as \(-1\). The zero determinant of `w` then yields a nonzero vector in its kernel.

`symmetric_splitting_witness` verifies the three-state model, mostly entry by entry: both matrices are Hermitian, all hypotheses hold, and the unnormalised vector `![1, 1, 0]` belongs to the space with shift \(1\).
